import Mathlib

/-!
# Peak field and gate voltage of a Schottky p-GaN gate

In a Schottky p-GaN gate, a positive gate voltage reverse-biases the metal/p-GaN contact and forward-biases the p-GaN/AlGaN/GaN junction below it. The upper depletion layer has uniform ionised acceptor density Na, no mobile charge and zero field at its lower edge. A neutral region with a flat hole Fermi level separates the two junctions.

x is the depth below the metal, w the depletion width, qs the elementary charge, ep the permittivity of p-GaN, Ef the peak field (at the metal) and dl an increase of it. ps is the potential drop across the upper depletion layer, Vl the voltage across the lower junction. The energy ph is the hole barrier of the contact; ze is the height of the hole Fermi level above the valence-band edge in the neutral region. d is the p-GaN thickness available to the upper depletion layer.
-/

open Real

namespace PeakFieldAndGateVoltageOf

/-- The derivative of the linear field profile with respect to depth is the charge density of the ionised acceptors divided by the permittivity. -/
theorem deriv_depletion_field_eq_charge_density_div_permittivity (x w qs Na ep : ℝ) (hx : 0 < x) (hw : 0 < w) (hqs : 0 < qs) (hNa : 0 < Na) (hep : 0 < ep) :
    deriv (fun x ↦ qs * Na * (w - x) / ep) x = (-qs) * Na / ep := by
  have hder : HasDerivAt (fun x ↦ qs * Na * (w - x) / ep) _ x :=
    (((hasDerivAt_id' _).const_sub w).const_mul (qs * Na)).div_const ep
  rw [hder.deriv]
  ring

/-- Inserting the depletion width that belongs to the peak field Ef into the potential drop qs·Na·w²/(2·ep) gives ep·Ef²/(2·qs·Na). -/
theorem potential_drop_from_peak_field (qs Na ep Ef : ℝ) (hqs : 0 < qs) (hNa : 0 < Na) (hep : 0 < ep) (hEf : 0 < Ef) :
    qs * Na * (ep * Ef / (qs * Na)) ^ 2 / (2 * ep) = ep * Ef ^ 2 / (2 * qs * Na) := by
  field_simp

/-- The Fermi level of the metal relative to the channel, summed from the energy steps between them and divided by −qs, equals the lower junction voltage plus the upper potential drop minus the built-in voltage (ph − ze)/qs. -/
theorem gate_voltage_from_fermi_level_difference (qs Vl ps ph ze : ℝ) (hqs : 0 < qs) (hVl : 0 < Vl) (hps : 0 < ps) (hph : 0 < ph)
    (hze : 0 < ze) :
    (-((-qs) * Vl - ze - qs * ps + ph)) / qs = Vl + ps - (ph - ze) / qs := by
  field_simp
  ring

/-- When the peak field rises from Ef to Ef + dl, the potential drop across the upper depletion layer grows by the original depletion width times dl, plus a term quadratic in dl. -/
theorem potential_drop_change_with_peak_field (qs Na ep Ef dl : ℝ) (hqs : 0 < qs) (hNa : 0 < Na) (hep : 0 < ep) (hEf : 0 < Ef)
    (hdl : 0 < dl) :
    ep * ((Ef + dl) ^ 2 - Ef ^ 2) / (2 * qs * Na) = ep * Ef / (qs * Na) * dl + ep * dl ^ 2 / (2 * qs * Na) := by
  ring

/-- At the acceptor density ep·Ef/(qs·d), for which the depletion width equals the available thickness d, the potential drop is half the peak field times d. -/
theorem potential_drop_when_depletion_fills_available_thickness (qs ep Ef d : ℝ) (hqs : 0 < qs) (hep : 0 < ep) (hEf : 0 < Ef) (hd : 0 < d) :
    ep * Ef ^ 2 / (2 * qs * (ep * Ef / (qs * d))) = Ef * d / 2 := by
  field_simp

end PeakFieldAndGateVoltageOf
